import Mathlib

/-!
# Thermal turnover of a silicon diode with temperature-dependent heat conduction

A forward-biased silicon diode without series resistance heats itself with the power P. Its current is C tᵖ exp(−E/(m k t)), where t is the absolute junction temperature, m the ideality factor, k the Boltzmann constant, p a constant exponent and C a constant independent of temperature and voltage. E is the bandgap energy, extrapolated linearly to zero temperature, minus the elementary charge times the voltage. At thermal turnover, the maximum of the steady-state voltage, P·dt/dP = m k t²/(E + m p k t).

The junction is warmer than the heat sink by d. The heat path between them has insulated sides, isothermal ends and no internal heat source. Its conductivity falls linearly with temperature, per kelvin by the fraction a of its value at the fixed sink temperature. This gives P·dt/dP = (d − a d²/2)/(1 − a d).
-/

open Real

namespace ThermalTurnoverOfASiliconDiode

/-- At fixed temperature rise d, the derivative of P·dt/dP = (d − a d²/2)/(1 − a d) with respect to the conductivity coefficient a, taken at a = 0, is d²/2. -/
theorem deriv_power_mul_differential_heating_at_constant_conductivity (d : ℝ) (hd : 0 < d) (hne : 1 - 0 * d ≠ 0) :
    deriv (fun a ↦ (d - a * d ^ 2 / 2) / (1 - a * d)) 0 = d ^ 2 / 2 := by
  have hder : HasDerivAt (fun a ↦ (d - a * d ^ 2 / 2) / (1 - a * d)) _ 0 :=
    ((((hasDerivAt_id' _).mul_const (d ^ 2)).div_const 2).const_sub d).fun_div (((hasDerivAt_id' _).mul_const d).const_sub 1) (by positivity)
  rw [hder.deriv]
  ring

/-- At fixed voltage, the turnover expression H = m k t²/(E + m p k t) has the derivative 2H/t − p H²/t² with respect to the junction temperature t. -/
theorem deriv_turnover_function_wrt_junction_temperature (t E m k p : ℝ) (ht : 0 < t) (hE : 0 < E) (hm : 0 < m) (hk : 0 < k) (hp : 0 < p) :
    deriv (fun t ↦ m * k * t ^ 2 / (E + m * p * k * t)) t = 2 * (m * k * t ^ 2 / (E + m * p * k * t)) / t - p * (m * k * t ^ 2 / (E + m * p * k * t)) ^ 2 / t ^ 2 := by
  have hder : HasDerivAt (fun t ↦ m * k * t ^ 2 / (E + m * p * k * t)) _ t :=
    (((hasDerivAt_id' _).fun_pow 2).const_mul (m * k)).fun_div (((hasDerivAt_id' _).const_mul (m * p * k)).const_add E) (by positivity)
  rw [hder.deriv]
  field_simp
  ring

end ThermalTurnoverOfASiliconDiode
